import Mathlib

/-!
# Bond energy and s–p secular determinant of hypervalent lattices in tight binding

Identical atoms with orthonormal s and p orbitals form a chain, square net or simple cubic lattice (dimension dd = 1, 2, 3). Independent electrons, Ne per atom, fill the bands at zero temperature. The p level lies at zero, the s level at −DD, its band full. Nearest-neighbour hopping elements are +t (pσ–pσ), −tss (s–s) and ±tm (s–p).

Without s–p and π coupling, each of the dd σ bands has energy 2t·cos q, with q the wave number along its axis times the spacing. For 8 − dd ≤ Ne ≤ 8, each holds n = 2 − (8 − Ne)/dd electrons per atom, with Fermi value q_F = π(1 − n/2). The bond energy per atom, positive for binding, is B = (4·dd·t/π)·sin[π(8 − Ne)/(2·dd)].

For the chain with s–p coupling, En is an energy and cc = cos q.
-/

open Real

namespace BondEnergyAndSPSecular

/-- The derivative of the electron-rich bond energy expression B with respect to the electron count Ne equals −2t·cos q_F, which is minus the Fermi level of the σ bands at filling n = 2 − (8 − Ne)/dd. -/
theorem bond_energy_slope_eq_neg_fermi_level (t Ne dd : ℝ) (ht : 0 < t) (hNe : 0 < Ne) (hdd : 0 < dd) :
    deriv (fun Ne ↦ 4 * dd * t / π * sin (π * (8 - Ne) / (2 * dd))) Ne = (-2) * t * cos (π * (1 - (2 - (8 - Ne) / dd) / 2)) := by
  have hder : HasDerivAt (fun Ne ↦ 4 * dd * t / π * sin (π * (8 - Ne) / (2 * dd))) _ Ne :=
    ((((hasDerivAt_id' _).const_sub 8).const_mul π).div_const (2 * dd)).sin.const_mul (4 * dd * t / π)
  rw [hder.deriv]
  field_simp
  ring

/-- The secular determinant of the chain's s–p block, (En + DD + 2·tss·cc)(En − 2t·cc) − 4·tm²(1 − cc²), equals A·cc² − G·cc + C, where A = 4(tm² − tss·t), G = 2t(En + DD) − 2·tss·En and C = En(En + DD) − 4·tm². -/
theorem chain_secular_determinant_expanded_in_cos_q (cc En t tss tm DD : ℝ) (ht : 0 < t) (htss : 0 < tss) (htm : 0 < tm) (hDD : 0 < DD) :
    (En + DD + 2 * tss * cc) * (En - 2 * t * cc) - 4 * tm ^ 2 * (1 - cc ^ 2) = 4 * (tm ^ 2 - tss * t) * cc ^ 2 - (2 * t * (En + DD) - 2 * tss * En) * cc + En * (En + DD) - 4 * tm ^ 2 := by
  ring

end BondEnergyAndSPSecular
